import Mathlib

/-!
# Energy balance of power gating in a non-volatile flip-flop

A flip-flop saves power when idle by storing its bit in two complementary magnetic tunnel junctions, switching its latch off and later restoring the bit. Each store sends one write pulse through each junction. All energies are per bit.

In energy_difference_gated_ungated, w is the energy of store and restore together, drawn above the idle level, ts and tr are their durations, t is the off time, pa is the idle power with the latch on, and pb is the residual power with it off.

In energy_ratio_two_pulses_to_one, w is the energy of one write pulse and o that of control, switching and restore.

In deriv_mean_saving_threshold, w is again the energy of store and restore, and D is the idle power minus the residual power. Off times are exponentially distributed with mean m and known in advance; the latch is gated only for off times above the threshold th. The mean saving per idle interval is then exp(−th/m)·(D·(th + m) − w).
-/

open Real

namespace EnergyBalanceOfPowerGatingIn

/-- Over an idle interval made up of store, off time and restore, the gated flip-flop draws w − (pa − pb)·t more energy than the ungated one. The durations of store and restore cancel. -/
theorem energy_difference_gated_ungated (w t ts tr pa pb : ℝ) (hw : 0 < w) (ht : 0 < t) (hts : 0 < ts) (htr : 0 < tr)
    (hpa : 0 < pa) (hpb : 0 < pb) :
    w + pa * (ts + tr) + pb * t - pa * (ts + t + tr) = w - (pa - pb) * t := by
  ring

/-- The energy of a store and restore with two write pulses, divided by the energy with only one pulse, equals 1 + w/(w + o). -/
theorem energy_ratio_two_pulses_to_one (w o : ℝ) (hw : 0 < w) (ho : 0 < o) :
    (2 * w + o) / (w + o) = 1 + w / (w + o) := by
  field_simp
  ring

/-- The derivative of the mean saving with respect to the threshold th is −(D·th − w)·exp(−th/m)/m. -/
theorem deriv_mean_saving_threshold (w D th m : ℝ) (hw : 0 < w) (hD : 0 < D) (hth : 0 < th) (hm : 0 < m) :
    deriv (fun th ↦ exp ((-th) / m) * (D * (th + m) - w)) th = (-(D * th - w)) * exp ((-th) / m) / m := by
  have hder : HasDerivAt (fun th ↦ exp ((-th) / m) * (D * (th + m) - w)) _ th :=
    ((hasDerivAt_id' _).fun_neg.div_const m).exp.fun_mul ((((hasDerivAt_id' _).add_const m).const_mul D).sub_const w)
  rw [hder.deriv]
  field_simp
  ring

end EnergyBalanceOfPowerGatingIn
